import Mathlib

/-!
# Separation of the ³Π_u and ³Σ_g⁻ potential curves in a model of Si₂

In a frozen-orbital model of Si₂, moving one or two electrons from the closed shell π⁴ to an empty σ orbital gives the triplets ³Π_u and ³Σ_g⁻. At bond stretch ξ the closed-shell energy is fq·ξ²/2, with force constant fq. The σ–π orbital gap falls by bq·ξ; repulsion integrals stay constant. The potential curves are

E_Π(ξ) = fq·ξ²/2 + dq − bq·ξ,
E_Σ(ξ) = fq·ξ²/2 + 2·dq + wq − 2·bq·ξ,

with minima at ξ = bq/fq and ξ = 2·bq/fq, respectively. Here dq is the gap at ξ = 0 minus J_σπ, and wq = J_σσ + J_xy − K_xy − 2J_σπ + 2K_σπ, where J and K are Coulomb and exchange integrals and x, y the π orbitals. Tsym denotes −dq − wq + 3·bq²/(2·fq). The theorems assume that fq, bq, dq and wq are positive.
-/

open Real

namespace SeparationOfTheUAndG

/-- The ³Π_u energy at its equilibrium stretch bq/fq minus the ³Σ_g⁻ energy at its equilibrium stretch 2·bq/fq equals Tsym. -/
theorem adiabatic_triplet_separation (fq bq dq wq Tsym : ℝ) (hfq : 0 < fq) (hbq : 0 < bq) (hdq : 0 < dq) (hwq : 0 < wq)
    (eTsym : Tsym = (-dq) - wq + 3 * bq ^ 2 / (2 * fq)) :
    fq * (bq / fq) ^ 2 / 2 + dq - bq * (bq / fq) - (fq * (2 * bq / fq) ^ 2 / 2 + 2 * dq + wq - 2 * bq * (2 * bq / fq)) = Tsym := by
  subst eTsym
  field_simp
  ring

/-- At the equilibrium stretch of ³Π_u, ξ = bq/fq, the difference E_Π − E_Σ equals Tsym − bq²/(2·fq). -/
theorem vertical_triplet_separation_at_pi_equilibrium (fq bq dq wq Tsym : ℝ) (hfq : 0 < fq) (hbq : 0 < bq) (hdq : 0 < dq) (hwq : 0 < wq)
    (eTsym : Tsym = (-dq) - wq + 3 * bq ^ 2 / (2 * fq)) :
    fq * (bq / fq) ^ 2 / 2 + dq - bq * (bq / fq) - (fq * (bq / fq) ^ 2 / 2 + 2 * dq + wq - 2 * bq * (bq / fq)) = Tsym - bq ^ 2 / (2 * fq) := by
  subst eTsym
  ring

/-- At the equilibrium stretch of ³Σ_g⁻, ξ = 2·bq/fq, the difference E_Π − E_Σ equals Tsym + bq²/(2·fq). -/
theorem vertical_triplet_separation_at_sigma_equilibrium (fq bq dq wq Tsym : ℝ) (hfq : 0 < fq) (hbq : 0 < bq) (hdq : 0 < dq) (hwq : 0 < wq)
    (eTsym : Tsym = (-dq) - wq + 3 * bq ^ 2 / (2 * fq)) :
    fq * (2 * bq / fq) ^ 2 / 2 + dq - bq * (2 * bq / fq) - (fq * (2 * bq / fq) ^ 2 / 2 + 2 * dq + wq - 2 * bq * (2 * bq / fq)) = Tsym + bq ^ 2 / (2 * fq) := by
  subst eTsym
  ring

end SeparationOfTheUAndG
